import Mathlib

/-!
# Picture change of the operator 1/r in hydrogenic states at order 1/c²

An electron is bound in the potential −zz/r (atomic units, ep = 1/c), with principal and orbital quantum numbers nn and ll, treated as positive reals. Decoupling the Dirac equation to two components adds the leading picture change ep²·D to the operator 1/r; for ll > 0 only the spin term −σ·L/(4r³) of D contributes. Nonrelativistic averages are taken as given: ⟨1/r³⟩ = zz³/(nn³·ll·(ll+1/2)·(ll+1)) and ⟨p⁴⟩/8 = mu·zz⁴. Write ⟨D⟩ = d·zz³, where d is dplus for j = ll−1/2 (σ·L = −(ll+1)) and dminus for j = ll+1/2 (σ·L = ll). The formulas for mu, dplus and dminus are hypotheses. With an added untransformed perturbation −lam/r, the energy through order ep² is E = −(zz+lam)²/(2nn²) − ep²·(mu·(zz+lam)⁴ + d·zz·(zz+lam)³). By the Hellmann–Feynman theorem, −dE/dlam at lam = 0 is the two-component expectation value of the untransformed 1/r.
-/

open Real

namespace PictureChangeOfTheOperatorR

/-- For j = ll−1/2 and ll > 0, the hydrogenic expression for the average of −σ·L/(4r³), divided by zz³, equals dplus = 1/(2nn³·ll·(2ll+1)). -/
theorem spin_term_coefficient_j_eq_l_minus_half (nn ll dplus : ℝ) (hnn : 0 < nn) (hll : 0 < ll)
    (edplus : dplus = 1 / (2 * nn ^ 3 * ll * (2 * ll + 1))) :
    (ll + 1) / (4 * nn ^ 3 * ll * (ll + 1 / 2) * (ll + 1)) = dplus := by
  subst edplus
  field_simp
  ring

/-- For j = ll+1/2 and ll > 0, the hydrogenic expression for the average of −σ·L/(4r³), divided by zz³, equals dminus = −1/(2nn³·(ll+1)·(2ll+1)). -/
theorem spin_term_coefficient_j_eq_l_plus_half (nn ll dminus : ℝ) (hnn : 0 < nn) (hll : 0 < ll)
    (edminus : dminus = (-1) / (2 * nn ^ 3 * (ll + 1) * (2 * ll + 1))) :
    (-ll) / (4 * nn ^ 3 * ll * (ll + 1 / 2) * (ll + 1)) = dminus := by
  subst edminus
  field_simp
  ring

/-- For j = ll+1/2 and ll > 0, minus the derivative of the energy expression E with respect to the perturbation strength lam, at lam = 0, equals zz/nn² + (4mu + 3dminus)·zz³·ep². -/
theorem neg_energy_derivative_j_eq_l_plus_half (ep nn zz ll dminus mu : ℝ) (hep : 0 < ep) (hnn : 0 < nn) (hzz : 0 < zz) (hll : 0 < ll)
    (edminus : dminus = (-1) / (2 * nn ^ 3 * (ll + 1) * (2 * ll + 1)))
    (emu : mu = 1 / (nn ^ 3 * (2 * ll + 1)) - 3 / (8 * nn ^ 4)) :
    -deriv (fun lam ↦ (-(zz + lam) ^ 2) / (2 * nn ^ 2) - ep ^ 2 * ((1 / (nn ^ 3 * (2 * ll + 1)) - 3 / (8 * nn ^ 4)) * (zz + lam) ^ 4 + (-1) / (2 * nn ^ 3 * (ll + 1) * (2 * ll + 1)) * zz * (zz + lam) ^ 3)) 0 = zz / nn ^ 2 + (4 * mu + 3 * dminus) * zz ^ 3 * ep ^ 2 := by
  subst emu edminus
  have hder : HasDerivAt (fun lam ↦ (-(zz + lam) ^ 2) / (2 * nn ^ 2) - ep ^ 2 * ((1 / (nn ^ 3 * (2 * ll + 1)) - 3 / (8 * nn ^ 4)) * (zz + lam) ^ 4 + (-1) / (2 * nn ^ 3 * (ll + 1) * (2 * ll + 1)) * zz * (zz + lam) ^ 3)) _ 0 :=
    ((((hasDerivAt_id' _).const_add zz).fun_pow 2).fun_neg.div_const (2 * nn ^ 2)).fun_sub ((((((hasDerivAt_id' _).const_add zz).fun_pow 4).const_mul (1 / (nn ^ 3 * (2 * ll + 1)) - 3 / (8 * nn ^ 4))).fun_add ((((hasDerivAt_id' _).const_add zz).fun_pow 3).const_mul ((-1) / (2 * nn ^ 3 * (ll + 1) * (2 * ll + 1)) * zz))).const_mul (ep ^ 2))
  rw [hder.deriv]
  ring

/-- For j = ll−1/2 and ll > 0, the combination 4(mu + dplus), which is the coefficient of zz³·ep² in the average of 1/r with the picture change included, equals 2(1/ll − 3/(4nn))/nn³. -/
theorem transformed_inverse_radius_coefficient_j_eq_l_minus_half (nn ll dplus mu : ℝ) (hnn : 0 < nn) (hll : 0 < ll)
    (edplus : dplus = 1 / (2 * nn ^ 3 * ll * (2 * ll + 1)))
    (emu : mu = 1 / (nn ^ 3 * (2 * ll + 1)) - 3 / (8 * nn ^ 4)) :
    4 * (mu + dplus) = 2 * (1 / ll - 3 / (4 * nn)) / nn ^ 3 := by
  subst emu edplus
  field_simp
  ring

/-- For j = ll+1/2 and ll > 0, the combination 4(mu + dminus), which is the coefficient of zz³·ep² in the average of 1/r with the picture change included, equals 2(1/(ll+1) − 3/(4nn))/nn³. -/
theorem transformed_inverse_radius_coefficient_j_eq_l_plus_half (nn ll dminus mu : ℝ) (hnn : 0 < nn) (hll : 0 < ll)
    (edminus : dminus = (-1) / (2 * nn ^ 3 * (ll + 1) * (2 * ll + 1)))
    (emu : mu = 1 / (nn ^ 3 * (2 * ll + 1)) - 3 / (8 * nn ^ 4)) :
    4 * (mu + dminus) = 2 * (1 / (ll + 1) - 3 / (4 * nn)) / nn ^ 3 := by
  subst emu edminus
  field_simp
  ring

/-- In a filled subshell with ll > 0, the picture-change coefficients weighted by the occupations, 2ll·dplus for j = ll−1/2 and 2(ll+1)·dminus for j = ll+1/2, are equal and opposite. -/
theorem spin_terms_cancel_in_filled_subshell (nn ll dminus dplus : ℝ) (hnn : 0 < nn) (hll : 0 < ll)
    (edminus : dminus = (-1) / (2 * nn ^ 3 * (ll + 1) * (2 * ll + 1)))
    (edplus : dplus = 1 / (2 * nn ^ 3 * ll * (2 * ll + 1))) :
    2 * ll * dplus = (-2) * (ll + 1) * dminus := by
  subst edplus edminus
  field_simp

end PictureChangeOfTheOperatorR
